import Mathlib

/-!
# Cubics for the error analysis of a two-line Gauss rule for oscillator strengths

A two-step Lanczos chain replaces an oscillator-strength distribution by a valence line and a core line that reproduce the sums S(0), S(2), S(4), S(6). This is a two-point Gauss rule in x, the squared excitation energy in atomic units. Its nodes ti and tl are the squared energies of the line considered and of the other line; s is the squared frequency ω² at which the polarizability is taken. All four variables are positive.

With p(x) = (x − ti)(x − tl), the cubic r(x) = (1 − p(x)²/p(s)²)/(x − s) serves to compare the exact and two-line polarizabilities. To first order, errors in the four sums, weighted by the coefficients of 1, x, x², x³ in a suitable cubic, give the error of a node, a strength or the static two-line polarizability. The theorems give the slope of r at a node and expand these cubics.
-/

open Real

namespace CubicsForTheErrorAnalysisOf

/-- For a squared frequency s different from both nodes, the derivative of r(x) with respect to x at the node ti is −1/(ti − s)², which is the slope of 1/(x − s) there. -/
theorem interpolant_slope_at_node (ti tl s : ℝ) (hti : 0 < ti) (htl : 0 < tl) (hs : 0 < s) (hne : ti - s ≠ 0)
    (hne1 : ((s - ti) * (s - tl)) ^ 2 ≠ 0) (hne2 : (ti - s) ^ 2 ≠ 0) :
    deriv (fun x ↦ (1 - ((x - ti) * (x - tl)) ^ 2 / ((s - ti) * (s - tl)) ^ 2) / (x - s)) ti = (-1) / (ti - s) ^ 2 := by
  have hder : HasDerivAt (fun x ↦ (1 - ((x - ti) * (x - tl)) ^ 2 / ((s - ti) * (s - tl)) ^ 2) / (x - s)) _ ti :=
    ((((((hasDerivAt_id' _).sub_const ti).fun_mul ((hasDerivAt_id' _).sub_const tl)).fun_pow 2).div_const (((s - ti) * (s - tl)) ^ 2)).const_sub 1).fun_div ((hasDerivAt_id' _).sub_const s) (by positivity)
  rw [hder.deriv]
  ring

/-- The cubic (x − ti)(x − tl)², used up to a constant factor for the error of the node ti, equals x³ − (2tl + ti)x² + tl(tl + 2ti)x − ti·tl². -/
theorem node_error_cubic_expansion (x ti tl : ℝ) (hx : 0 < x) (hti : 0 < ti) (htl : 0 < tl) :
    (x - ti) * (x - tl) ^ 2 = x ^ 3 - (2 * tl + ti) * x ^ 2 + tl * (tl + 2 * ti) * x - ti * tl ^ 2 := by
  ring

/-- For distinct nodes, the cubic used for the error of the strength of the line at ti equals [tl²(3ti − tl) − 6ti·tl·x + 3(ti + tl)x² − 2x³]/(ti − tl)³. -/
theorem strength_error_cubic_expansion (x ti tl : ℝ) (hx : 0 < x) (hti : 0 < ti) (htl : 0 < tl) (hne : (ti - tl) ^ 2 ≠ 0)
    (hne1 : ti - tl ≠ 0) (hne2 : (ti - tl) ^ 3 ≠ 0) :
    (x - tl) ^ 2 / (ti - tl) ^ 2 * (1 - 2 * (x - ti) / (ti - tl)) = (tl ^ 2 * (3 * ti - tl) - 6 * ti * tl * x + 3 * (ti + tl) * x ^ 2 - 2 * x ^ 3) / (ti - tl) ^ 3 := by
  field_simp
  ring

/-- At zero frequency r(x), used for the error of the static two-line polarizability, equals the cubic [2(ti + tl)ti·tl − ((ti + tl)² + 2ti·tl)x + 2(ti + tl)x² − x³]/(ti·tl)². -/
theorem static_polarizability_error_cubic_expansion (x ti tl : ℝ) (hx : 0 < x) (hti : 0 < ti) (htl : 0 < tl) :
    (1 - ((x - ti) * (x - tl)) ^ 2 / (ti * tl) ^ 2) / x = (2 * (ti + tl) * ti * tl - ((ti + tl) ^ 2 + 2 * ti * tl) * x + 2 * (ti + tl) * x ^ 2 - x ^ 3) / (ti * tl) ^ 2 := by
  field_simp
  ring

end CubicsForTheErrorAnalysisOf
